import Mathlib

/-!
# Internal quantum efficiency of a photodiode: sensitivity to absorption, depletion width and diffusion length

Monochromatic light enters a photodiode whose depletion region, of width W, begins at the illuminated surface. Below it lies a uniform, field-free base of unlimited thickness. The light passes once, with the same absorption coefficient a in both regions, and each absorbed photon creates one electron–hole pair. All carriers from the depletion region are collected. Those from the base reach the junction by steady-state diffusion at low injection, with minority-carrier diffusion length L and zero light-induced minority density at the depletion edge.

The internal quantum efficiency is the collected photogenerated carrier flux divided by the photon flux that has entered the semiconductor. Under these premises it is 1 − exp(−u)/(1 + v), where u = aW and v = aL. The number s is a common factor that multiplies both u and v.
-/

open Real

namespace InternalQuantumEfficiencyOfAPhotodiode

/-- When u and v are both multiplied by s, the derivative of the efficiency with respect to s at s = 0 is u + v. -/
theorem deriv_efficiency_common_scale_at_zero (u v : ℝ) (hu : 0 < u) (hv : 0 < v) (hne : 1 + 0 * v ≠ 0) :
    deriv (fun s ↦ 1 - exp ((-s) * u) / (1 + s * v)) 0 = u + v := by
  have hder : HasDerivAt (fun s ↦ 1 - exp ((-s) * u) / (1 + s * v)) _ 0 :=
    (((hasDerivAt_id' _).fun_neg.mul_const u).exp.fun_div (((hasDerivAt_id' _).mul_const v).const_add 1) (by positivity)).const_sub 1
  rw [hder.deriv]
  simp
  ring

/-- At fixed v, the derivative of the efficiency with respect to u, the depletion width in units of the absorption length, is 1/(1 + v) at u = 0. -/
theorem deriv_efficiency_depletion_width_at_zero (v : ℝ) (hv : 0 < v) :
    deriv (fun u ↦ 1 - exp (-u) / (1 + v)) 0 = 1 / (1 + v) := by
  have hder : HasDerivAt (fun u ↦ 1 - exp (-u) / (1 + v)) _ 0 :=
    ((hasDerivAt_id' _).fun_neg.exp.div_const (1 + v)).const_sub 1
  rw [hder.deriv]
  simp
  ring

/-- At fixed u, the derivative of the efficiency with respect to v, the diffusion length in units of the absorption length, is exp(−u) at v = 0. -/
theorem deriv_efficiency_diffusion_length_at_zero (u : ℝ) (hu : 0 < u) :
    deriv (fun v ↦ 1 - exp (-u) / (1 + v)) 0 = exp (-u) := by
  have hder : HasDerivAt (fun v ↦ 1 - exp (-u) / (1 + v)) _ 0 :=
    ((hasDerivAt_const _ (exp (-u))).fun_div ((hasDerivAt_id' _).const_add 1) (by positivity)).const_sub 1
  rw [hder.deriv]
  ring

/-- The derivative of the efficiency with respect to the depletion width W, divided by its derivative with respect to the diffusion length L, equals 1 + aL. -/
theorem ratio_of_efficiency_derivs_width_to_diffusion_length (a W L : ℝ) (ha : 0 < a) (hW : 0 < W) (hL : 0 < L)
    (hne : deriv (fun L ↦ 1 - exp ((-a) * W) / (1 + a * L)) L ≠ 0) :
    deriv (fun W ↦ 1 - exp ((-a) * W) / (1 + a * L)) W / deriv (fun L ↦ 1 - exp ((-a) * W) / (1 + a * L)) L = 1 + a * L := by
  have hder1 : HasDerivAt (fun W ↦ 1 - exp ((-a) * W) / (1 + a * L)) _ W :=
    (((hasDerivAt_id' _).const_mul (-a)).exp.div_const (1 + a * L)).const_sub 1
  have hder2 : HasDerivAt (fun L ↦ 1 - exp ((-a) * W) / (1 + a * L)) _ L :=
    ((hasDerivAt_const _ (exp ((-a) * W))).fun_div (((hasDerivAt_id' _).const_mul a).const_add 1) (by positivity)).const_sub 1
  rw [hder1.deriv, hder2.deriv]
  field_simp
  ring

end InternalQuantumEfficiencyOfAPhotodiode
